import Mathlib

/-!
# Width and thickness sensitivities of the capacitance and RC delay of a metal wire

A metal wire of width x and thickness y lies between two conducting planes, each at distance H from it, and between two neighbours of the same width and thickness. The pitch P is fixed, so the spacing to each neighbour is P − x. Planes and neighbours are held at constant potential, and the capacitance is taken as that of the four facing pairs of parallel plates. With permittivity ε, the capacitance per unit length is 2ε·(x/H + y/(P − x)). For uniform resistivity ρ, length L, an ideal source and no load, the Elmore delay at the far end is ρεL²·(1/(yH) + 1/(x(P − x))). The theorems differentiate the natural logarithms of the bracketed factors; ρ, ε and L are constant and drop out. Such a derivative is a sensitivity: the fractional change per unit change of a dimension.
-/

open Real

namespace WidthAndThicknessSensitivitiesOfThe

/-- The sensitivity of the wire capacitance to the width, at fixed thickness, plane distance and pitch, is (1/H + y/(P − x)²) / (x/H + y/(P − x)). -/
theorem capacitance_sensitivity_to_width (x y H P : ℝ) (hx : 0 < x) (hy : 0 < y) (hH : 0 < H) (hP : 0 < P) (hne : P - x ≠ 0)
    (hne1 : x / H + y / (P - x) ≠ 0) (hne2 : (P - x) ^ 2 ≠ 0) :
    deriv (fun x ↦ log (x / H + y / (P - x))) x = (1 / H + y / (P - x) ^ 2) / (x / H + y / (P - x)) := by
  have hder : HasDerivAt (fun x ↦ log (x / H + y / (P - x))) _ x :=
    (((hasDerivAt_id' _).div_const H).fun_add ((hasDerivAt_const _ y).fun_div ((hasDerivAt_id' _).const_sub P) hne)).log hne1
  rw [hder.deriv]
  ring

/-- The sensitivity of the Elmore delay to the width, at fixed thickness, plane distance and pitch, is the difference between the reciprocal spacing and the reciprocal width, divided by x(P − x) and by the delay factor 1/(yH) + 1/(x(P − x)). -/
theorem delay_sensitivity_to_width (x y H P : ℝ) (hx : 0 < x) (hy : 0 < y) (hH : 0 < H) (hP : 0 < P) (hne : x * (P - x) ≠ 0)
    (hne1 : 1 / (y * H) + 1 / (x * (P - x)) ≠ 0) (hne2 : P - x ≠ 0) :
    deriv (fun x ↦ log (1 / (y * H) + 1 / (x * (P - x)))) x = (1 / (P - x) - 1 / x) / (x * (P - x)) / (1 / (y * H) + 1 / (x * (P - x))) := by
  have hder : HasDerivAt (fun x ↦ log (1 / (y * H) + 1 / (x * (P - x)))) _ x :=
    (((hasDerivAt_const _ 1).fun_div ((hasDerivAt_id' _).fun_mul ((hasDerivAt_id' _).const_sub P)) hne).const_add (1 / (y * H))).log hne1
  rw [hder.deriv]
  field_simp
  ring

/-- The sensitivity of the Elmore delay to the thickness, at fixed width, plane distance and pitch, is −1/(y²H) divided by the delay factor 1/(yH) + 1/(x(P − x)). -/
theorem delay_sensitivity_to_thickness (x y H P : ℝ) (hx : 0 < x) (hy : 0 < y) (hH : 0 < H) (hP : 0 < P) (hne : x * (P - x) ≠ 0)
    (hne1 : 1 / (y * H) + 1 / (x * (P - x)) ≠ 0) :
    deriv (fun y ↦ log (1 / (y * H) + 1 / (x * (P - x)))) y = (-1) / (y ^ 2 * H) / (1 / (y * H) + 1 / (x * (P - x))) := by
  have hder : HasDerivAt (fun y ↦ log (1 / (y * H) + 1 / (x * (P - x)))) _ y :=
    (((hasDerivAt_const _ 1).fun_div ((hasDerivAt_id' _).mul_const H) (by positivity)).add_const (1 / (x * (P - x)))).log hne1
  rw [hder.deriv]
  field_simp
  ring

end WidthAndThicknessSensitivitiesOfThe
